import Mathlib

/-!
# Redeposition of dissociated SiCl₄ in a chlorine plasma

A silicon atom enters a chlorine plasma as SiCl₄, which is either dissociated, with probability d, or pumped away. The resulting fragment sticks to a surface with probability s, is rehalogenated to SiCl₄ with probability r, or is pumped away. These probabilities are the same in every cycle, so the atom is redeposited with probability d·s/(1 − d·r).

In a well-mixed reactor the events have constant frequencies: wd for dissociation of SiCl₄, ws for sticking of a fragment, wr for its rehalogenation, and wp for pumping of either species. The total loss frequency of a fragment is wf = ws + wr + wp. The redeposition probability is then wd·ws/den, with den = wd·(ws + wp) + wp·wf.
-/

open Real

namespace RedepositionOfDissociatedSiclInA

/-- At fixed d and s, the derivative of the redeposition probability with respect to the rehalogenation probability r is d²·s/(1 − d·r)². -/
theorem deriv_redeposition_probability_wrt_rehalogenation_probability (d s r : ℝ) (hd : 0 < d) (hs : 0 < s) (hr : 0 < r) (hne : 1 - d * r ≠ 0)
    (hne1 : (1 - d * r) ^ 2 ≠ 0) :
    deriv (fun r ↦ d * s / (1 - d * r)) r = d ^ 2 * s / (1 - d * r) ^ 2 := by
  have hder : HasDerivAt (fun r ↦ d * s / (1 - d * r)) _ r :=
    (hasDerivAt_const _ (d * s)).fun_div (((hasDerivAt_id' _).const_mul d).const_sub 1) hne
  rw [hder.deriv]
  ring

/-- With the other frequencies fixed, the derivative of the redeposition probability with respect to the rehalogenation frequency wr is −wd·ws·wp/den². -/
theorem deriv_redeposition_probability_wrt_rehalogenation_frequency (wd wp ws wr wf den : ℝ) (hwd : 0 < wd) (hwp : 0 < wp) (hws : 0 < ws) (hwr : 0 < wr)
    (ewf : wf = ws + wr + wp) (eden : den = wd * (ws + wp) + wp * wf) :
    deriv (fun wr ↦ wd * ws / (wd * (ws + wp) + wp * (ws + wr + wp))) wr = (-wd) * ws * wp / den ^ 2 := by
  subst eden ewf
  have hder : HasDerivAt (fun wr ↦ wd * ws / (wd * (ws + wp) + wp * (ws + wr + wp))) _ wr :=
    (hasDerivAt_const _ (wd * ws)).fun_div (((((hasDerivAt_id' _).const_add ws).add_const wp).const_mul wp).const_add (wd * (ws + wp))) (by positivity)
  rw [hder.deriv]
  ring

/-- With the other frequencies fixed, the derivative of the denominator of the redeposition probability with respect to the pumping frequency wp is wd + ws + wr + 2·wp. -/
theorem deriv_redeposition_denominator_wrt_pumping_frequency (wd wp ws wr : ℝ) (hwd : 0 < wd) (hwp : 0 < wp) (hws : 0 < ws) (hwr : 0 < wr) :
    deriv (fun wp ↦ wd * (ws + wp) + wp * (ws + wr + wp)) wp = wd + ws + wr + 2 * wp := by
  have hder : HasDerivAt (fun wp ↦ wd * (ws + wp) + wp * (ws + wr + wp)) _ wp :=
    (((hasDerivAt_id' _).const_add ws).const_mul wd).fun_add ((hasDerivAt_id' _).fun_mul ((hasDerivAt_id' _).const_add (ws + wr)))
  rw [hder.deriv]
  ring

end RedepositionOfDissociatedSiclInA
